import Mathlib

/-!
# When SiCl₄ in hydrogen neither deposits nor etches silicon

SiCl₄ in hydrogen reacts over pure solid silicon as a closed ideal gas. Partial pressures, in atm, are y (HCl), h (H₂), q4 (SiCl₄), q3 (SiHCl₃), q2 (SiH₂Cl₂), q1 (SiH₃Cl), qs (SiH₄) and qd (SiCl₂). With the same suffixes, k3, k2, k1, ks, kd are equilibrium constants for forming one molecule from Si(s) and HCl, releasing or consuming H₂. Silicon saturation gives q3 = k3·y³/h, q2 = k2·y², q1 = k1·y·h, qs = ks·h², qd = kd·y²/h. The feed's Cl/Si atom ratio is 4, or rho in general.

For the atom balances, the feed is 20 mol SiCl₄ and 200 mol H₂; x3, x2, x1, xs, xd are the moles of each species formed from SiCl₄ and H₂, releasing HCl; z is the moles of silicon deposited; m4, mC, mH are the resulting moles of SiCl₄, HCl, H₂.
-/

open Real

namespace WhenSiclInHydrogenNeitherDeposits

/-- The deposition yield, one minus four times the Si/Cl atom ratio of the gas, equals y − (q3 + 2·q2 + 3·q1 + 4·qs + 2·qd) divided by the sum of the partial pressures weighted by their chlorine atoms. -/
theorem deposition_yield_as_hcl_excess_over_chlorine_content (y q4 q3 q2 q1 qs qd : ℝ) (hy : 0 < y) (hq4 : 0 < q4) (hq3 : 0 < q3) (hq2 : 0 < q2)
    (hq1 : 0 < q1) (hqs : 0 < qs) (hqd : 0 < qd) :
    1 - 4 * (q4 + q3 + q2 + q1 + qs + qd) / (y + 4 * q4 + 3 * q3 + 2 * q2 + q1 + 2 * qd) = (y - (q3 + 2 * q2 + 3 * q1 + 4 * qs + 2 * qd)) / (y + 4 * q4 + 3 * q3 + 2 * q2 + q1 + 2 * qd) := by
  field_simp
  ring

/-- In a saturated gas with only SiHCl₃ and SiCl₂ kept as silicon species beside SiCl₄, the yield numerator y − q3 − 2·qd factors as (y/h)·(h − 2·kd·y − k3·y²). -/
theorem reduced_yield_numerator_factors (y h k3 kd : ℝ) (hy : 0 < y) (hh : 0 < h) (hk3 : 0 < k3) (hkd : 0 < kd) :
    y - k3 * y ^ 3 / h - 2 * kd * y ^ 2 / h = y / h * (h - 2 * kd * y - k3 * y ^ 2) := by
  field_simp
  ring

/-- With the amounts of SiCl₄ and HCl given by positive extents of the five gas reactions and of deposition, the gas holds 80 mol of chlorine atoms, as did the 20 mol of SiCl₄ in the feed. -/
theorem reaction_extents_conserve_chlorine (x3 x2 x1 xs xd z m4 mC : ℝ) (hx3 : 0 < x3) (hx2 : 0 < x2) (hx1 : 0 < x1) (hxs : 0 < xs)
    (hxd : 0 < xd) (hz : 0 < z) (em4 : m4 = 20 - z - x3 - x2 - x1 - xs - xd)
    (emC : mC = 4 * z + x3 + 2 * x2 + 3 * x1 + 4 * xs + 2 * xd) :
    4 * m4 + 3 * x3 + 2 * x2 + x1 + 2 * xd + mC = 80 := by
  subst emC em4
  ring

/-- With the amounts of H₂ and HCl given by positive extents of the five gas reactions and of deposition, the gas holds 400 mol of hydrogen atoms, as did the 200 mol of H₂ in the feed. -/
theorem reaction_extents_conserve_hydrogen (x3 x2 x1 xs xd z mC mH : ℝ) (hx3 : 0 < x3) (hx2 : 0 < x2) (hx1 : 0 < x1) (hxs : 0 < xs)
    (hxd : 0 < xd) (hz : 0 < z) (emC : mC = 4 * z + x3 + 2 * x2 + 3 * x1 + 4 * xs + 2 * xd)
    (emH : mH = 200 - 2 * z - x3 - 2 * x2 - 3 * x1 - 4 * xs - xd) :
    2 * mH + mC + x3 + 2 * x2 + 3 * x1 + 4 * xs = 400 := by
  subst emH emC
  ring

/-- Counted in partial pressures, the chlorine content of the gas minus rho times its silicon content equals the HCl pressure minus a weighted sum over the silicon species. Each weight is rho minus the number of chlorine atoms in the molecule, so SiCl₄ has the weight rho − 4. -/
theorem chlorine_excess_for_general_feed_ratio (y q4 q3 q2 q1 qs qd rho : ℝ) (hy : 0 < y) (hq4 : 0 < q4) (hq3 : 0 < q3) (hq2 : 0 < q2)
    (hq1 : 0 < q1) (hqs : 0 < qs) (hqd : 0 < qd) (hrho : 0 < rho) :
    y + 4 * q4 + 3 * q3 + 2 * q2 + q1 + 2 * qd - rho * (q4 + q3 + q2 + q1 + qs + qd) = y - ((rho - 4) * q4 + (rho - 3) * q3 + (rho - 2) * q2 + (rho - 1) * q1 + rho * qs + (rho - 2) * qd) := by
  ring

/-- With the saturation pressures inserted, the sum q3 + 2·q2 + 3·q1 + 4·qs + 2·qd divided by the HCl pressure y equals k3·y²/h + 2·(kd/h + k2)·y + 3·k1·h + 4·ks·h²/y. -/
theorem saturated_weighted_pressure_sum_over_hcl_pressure (y h k3 k2 k1 ks kd : ℝ) (hy : 0 < y) (hh : 0 < h) (hk3 : 0 < k3) (hk2 : 0 < k2)
    (hk1 : 0 < k1) (hks : 0 < ks) (hkd : 0 < kd) :
    (k3 * y ^ 3 / h + 2 * k2 * y ^ 2 + 3 * k1 * y * h + 4 * ks * h ^ 2 + 2 * kd * y ^ 2 / h) / y = k3 * y ^ 2 / h + 2 * (kd / h + k2) * y + 3 * k1 * h + 4 * ks * h ^ 2 / y := by
  field_simp
  ring

end WhenSiclInHydrogenNeitherDeposits
